import Mathlib

/-!
# Lacher isotherm of hydrogen in LaNi₅: chord slope, Sieverts correction and half-filling response

Hydrogen in LaNi₅ is modelled as a mean-field lattice gas on equivalent sites, in equilibrium with ideal H₂ gas at pressure p and temperature T. The occupied fraction of sites is t. The enthalpy hh, per mole of H, is that of transfer from ½ H₂ into the otherwise empty lattice, and the interaction enthalpy per mole of sites is ww·t²/2. Both hh and ww are taken as constant. The reduced attraction is a = −ww/(RT). For attraction (ww < 0) the critical temperature is T_c = −ww/(4R), and tau = T/T_c, so that a = 4/tau. At fixed temperature the isotherm then reads ln p = 2(ln(t/(1 − t)) − 4t/tau) plus a term independent of t.
-/

open Real

namespace LacherIsothermOfHydrogenInLani

/-- The chord slope of the enthalpy hh·t + ww·t²/2 between the occupations t and 1 − t is hh + ww/2, for positive hh and ww and positive t other than 1/2. -/
theorem enthalpy_chord_slope_between_mirror_occupations (t hh ww : ℝ) (ht : 0 < t) (hhh : 0 < hh) (hww : 0 < ww) (hne : 1 - 2 * t ≠ 0) :
    (hh * (1 - t) + ww * (1 - t) ^ 2 / 2 - (hh * t + ww * t ^ 2 / 2)) / (1 - 2 * t) = hh + ww / 2 := by
  grind

/-- The leading relative correction to Sieverts' law at the dilute phase boundary, (a − 1)·exp(−a/2), has the derivative (3 − a)·exp(−a/2)/2 with respect to a, for positive a. -/
theorem deriv_sieverts_correction_at_phase_boundary (a : ℝ) (ha : 0 < a) :
    deriv (fun a ↦ (a - 1) * exp ((-a) / 2)) a = (3 - a) * exp ((-a) / 2) / 2 := by
  have hder : HasDerivAt (fun a ↦ (a - 1) * exp ((-a) / 2)) _ a :=
    ((hasDerivAt_id' _).sub_const 1).fun_mul ((hasDerivAt_id' _).fun_neg.div_const 2).exp
  rw [hder.deriv]
  ring

/-- At t = 1/2, the reciprocal of the derivative of ln p with respect to t along the isotherm is tau/(8(tau − 1)), for positive tau other than 1. -/
theorem isotherm_response_at_half_filling (tau : ℝ) (htau : 0 < tau)
    (hne : deriv (fun t ↦ 2 * (log (t / (1 - t)) - 4 * t / tau)) (1 / 2) ≠ 0)
    (hne1 : 8 * (tau - 1) ≠ 0) :
    1 / deriv (fun t ↦ 2 * (log (t / (1 - t)) - 4 * t / tau)) (1 / 2) = tau / (8 * (tau - 1)) := by
  have hder : HasDerivAt (fun t ↦ 2 * (log (t / (1 - t)) - 4 * t / tau)) _ (1 / 2) :=
    ((((hasDerivAt_id' _).fun_div ((hasDerivAt_id' _).const_sub 1) (by positivity)).log (by positivity)).fun_sub (((hasDerivAt_id' _).const_mul 4).div_const tau)).const_mul 2
  rw [hder.deriv]
  grind

end LacherIsothermOfHydrogenInLani
